import Mathlib

/-!
# Atomic layer deposition with geometric surface recovery: cycle uptake and block increments

Two atomic layer deposition processes, A and B, alternate on a surface made of A-like and B-like area; th is the B-like fraction. An A cycle adds gg metal atoms per unit A-like area and gg·(1 − dd) per unit B-like area, so dd is the fractional shortfall there. Uptakes add, and each A cycle converts the fraction 1 − q of the B-like area into A-like area (0 < q < 1).

For blocks of A cycles starting from B-like fraction θ₀, let G(m) be the deposit per area after m cycles, and Δⱼ = G(jL) − G((j − 1)L) the increment over the j-th group of L cycles. The model gives Δⱼ = AA − CC·qq^(j−1), taken here as given, where qq = q^L, AA = L·gg and CC = gg·D∞·(1 − qq). D∞ = dd·θ₀/(1 − q) is the limiting deficit in equivalent cycles.
-/

open Real

namespace AtomicLayerDepositionWithGeometricSurface

/-- The uptakes of an A cycle on A-like and B-like area, weighted by the area fractions 1 − th and th, sum to gg·(1 − dd·th). -/
theorem cycle_uptake_on_mixed_surface (dd th gg : ℝ) (hdd : 0 < dd) (hth : 0 < th) (hgg : 0 < gg) :
    (1 - th) * gg + th * (1 - dd) * gg = gg * (1 - dd * th) := by
  ring

/-- For the deposit increments Δⱼ = AA − CC·qq^(j−1), the second difference Δ₁ − 2Δ₂ + Δ₃ equals −CC·(1 − qq)². -/
theorem second_difference_of_block_increments (qq AA CC : ℝ) (hqq : 0 < qq) (hAA : 0 < AA) (hCC : 0 < CC) :
    AA - CC - 2 * (AA - CC * qq) + (AA - CC * qq ^ 2) = (-CC) * (1 - qq) ^ 2 := by
  ring

/-- For the deposit increments Δⱼ = AA − CC·qq^(j−1), the combination Δ₁Δ₃ − Δ₂² equals −AA·CC·(1 − qq)². -/
theorem outer_increment_product_minus_middle_squared (qq AA CC : ℝ) (hqq : 0 < qq) (hAA : 0 < AA) (hCC : 0 < CC) :
    (AA - CC) * (AA - CC * qq ^ 2) - (AA - CC * qq) ^ 2 = (-AA) * CC * (1 - qq) ^ 2 := by
  ring

end AtomicLayerDepositionWithGeometricSurface
